import Mathlib

/-!
# Photon-momentum sharing in one-photon ionisation: the 1/c asymmetry and spherical Bessel identities

One-photon ionisation is treated in atomic units, to first order in 1/c, with light travelling along z. For a nonrelativistic 1s electron bound by nuclear charge Z, p is the magnitude of its final momentum, u the cosine of that momentum's angle to z, and ec the inverse speed of light, 1/c. The photon has energy ω = (p²+Z²)/2 and momentum k = ω·ec. The angular distribution contains the factor D⁻⁴, where D = p²+Z²−2pku+k².

For H₂⁺, modelled with protons fixed a distance R apart and a plane-wave final state, the mean momenta involve spherical Bessel functions of x = pR. The symbols sb0, sb1, sb2, sb3 are their values at x: j₀ = (sin x)/x, j₁ = (sin x)/x²−(cos x)/x, j₂ = 3j₁/x−j₀ and j₃ = 5j₂/x−j₁.
-/

open Real

namespace PhotonMomentumSharingInOnePhoton

/-- At fixed p > 0, Z > 0 and u, the derivative of the factor (D/(2ω))⁻⁴ of the 1s angular distribution with respect to 1/c, taken at 1/c = 0, is 4pu. -/
theorem angular_factor_first_order_coefficient_in_inverse_c (p Z u : ℝ) (hp : 0 < p) (hZ : 0 < Z)
    (hne : ((p ^ 2 + Z ^ 2 - p * u * (p ^ 2 + Z ^ 2) * 0 + ((p ^ 2 + Z ^ 2) * 0 / 2) ^ 2) / (p ^ 2 + Z ^ 2)) ^ 4 ≠ 0) :
    deriv (fun ec ↦ 1 / ((p ^ 2 + Z ^ 2 - p * u * (p ^ 2 + Z ^ 2) * ec + ((p ^ 2 + Z ^ 2) * ec / 2) ^ 2) / (p ^ 2 + Z ^ 2)) ^ 4) 0 = 4 * p * u := by
  have hder : HasDerivAt (fun ec ↦ 1 / ((p ^ 2 + Z ^ 2 - p * u * (p ^ 2 + Z ^ 2) * ec + ((p ^ 2 + Z ^ 2) * ec / 2) ^ 2) / (p ^ 2 + Z ^ 2)) ^ 4) _ 0 :=
    (hasDerivAt_const _ 1).fun_div ((((((hasDerivAt_id' _).const_mul (p * u * (p ^ 2 + Z ^ 2))).const_sub (p ^ 2 + Z ^ 2)).fun_add ((((hasDerivAt_id' _).const_mul (p ^ 2 + Z ^ 2)).div_const 2).fun_pow 2)).div_const (p ^ 2 + Z ^ 2)).fun_pow 4) (by positivity)
  rw [hder.deriv]
  field_simp
  ring

/-- For x > 0, the derivative of the spherical Bessel function j₀ with respect to x is −j₁. -/
theorem deriv_j0_eq_neg_j1 (x sb1 : ℝ) (hx : 0 < x) (esb1 : sb1 = sin x / x ^ 2 - cos x / x) :
    deriv (fun x ↦ sin x / x) x = -sb1 := by
  subst esb1
  have hder : HasDerivAt (fun x ↦ sin x / x) _ x :=
    (hasDerivAt_id' _).sin.fun_div (hasDerivAt_id' _) (by positivity)
  rw [hder.deriv]
  field_simp
  ring

/-- For x > 0, the derivative of j₁/x with respect to x is −j₂/x. -/
theorem deriv_j1_div_x_eq_neg_j2_div_x (x sb0 sb1 sb2 : ℝ) (hx : 0 < x) (esb0 : sb0 = sin x / x)
    (esb1 : sb1 = sin x / x ^ 2 - cos x / x) (esb2 : sb2 = 3 * sb1 / x - sb0) :
    deriv (fun x ↦ (sin x / x ^ 2 - cos x / x) / x) x = (-sb2) / x := by
  subst esb2 esb1 esb0
  have hder : HasDerivAt (fun x ↦ (sin x / x ^ 2 - cos x / x) / x) _ x :=
    (((hasDerivAt_id' _).sin.fun_div ((hasDerivAt_id' _).fun_pow 2) (by positivity)).fun_sub ((hasDerivAt_id' _).cos.fun_div (hasDerivAt_id' _) (by positivity))).fun_div (hasDerivAt_id' _) (by positivity)
  rw [hder.deriv]
  field_simp
  ring

/-- For x > 0, the derivative of j₂/x² with respect to x is −j₃/x². -/
theorem deriv_j2_div_x_sq_eq_neg_j3_div_x_sq (x sb1 sb0 sb2 sb3 : ℝ) (hx : 0 < x) (esb1 : sb1 = sin x / x ^ 2 - cos x / x)
    (esb0 : sb0 = sin x / x) (esb2 : sb2 = 3 * sb1 / x - sb0)
    (esb3 : sb3 = 5 * sb2 / x - sb1) :
    deriv (fun x ↦ (3 * (sin x / x ^ 2 - cos x / x) / x - sin x / x) / x ^ 2) x = (-sb3) / x ^ 2 := by
  subst esb3 esb2 esb0 esb1
  have hder : HasDerivAt (fun x ↦ (3 * (sin x / x ^ 2 - cos x / x) / x - sin x / x) / x ^ 2) _ x :=
    ((((((hasDerivAt_id' _).sin.fun_div ((hasDerivAt_id' _).fun_pow 2) (by positivity)).fun_sub ((hasDerivAt_id' _).cos.fun_div (hasDerivAt_id' _) (by positivity))).const_mul 3).fun_div (hasDerivAt_id' _) (by positivity)).fun_sub ((hasDerivAt_id' _).sin.fun_div (hasDerivAt_id' _) (by positivity))).fun_div ((hasDerivAt_id' _).fun_pow 2) (by positivity)
  rw [hder.deriv]
  field_simp
  ring

/-- For x > 0, the spherical Bessel functions satisfy x·j₁ = j₀ − cos x. -/
theorem x_mul_j1_eq_j0_sub_cos (x sb0 sb1 : ℝ) (hx : 0 < x) (esb0 : sb0 = sin x / x)
    (esb1 : sb1 = sin x / x ^ 2 - cos x / x) :
    x * sb1 = sb0 - cos x := by
  subst esb1 esb0
  field_simp

end PhotonMomentumSharingInOnePhoton
